import Mathlib

/-!
# Sneak-path resistance of a crosspoint array with floating lines

A passive crosspoint array has n word lines and n bit lines, with one cell at each crossing. A voltage V is applied between one word line and one bit line, which selects the cell between them. All other lines float. The cells are ohmic, the lines have no resistance, and the currents at each floating line balance. Every cell except the selected one has the same resistance R. The sneak current flows between the two driven lines through these unselected cells, and the sneak resistance is V divided by this current. The floating bit lines are at the potential V·n/(2n − 1) and the floating word lines at V·(n − 1)/(2n − 1), with the selected bit line at zero. In the theorems, n is a real number, resistances are in units of R, and powers are in units of V²/R.
-/

open Real

namespace SneakPathResistanceOfACrosspoint

/-- The resistances of the three groups of unselected cells, connected in series, add up to the sneak resistance (2n − 1)/(n − 1)², in units of R. -/
theorem series_resistance_of_cell_groups_eq_sneak_resistance (n : ℝ) (hn : 0 < n) (hne : n - 1 ≠ 0) (hne1 : (n - 1) ^ 2 ≠ 0) :
    2 / (n - 1) + 1 / (n - 1) ^ 2 = (2 * n - 1) / (n - 1) ^ 2 := by
  field_simp
  ring

/-- The ratio of the sneak resistance to the large-array form 2R/n equals 1 + (3n − 2)/(2(n − 1)²). -/
theorem sneak_resistance_ratio_to_large_array_form (n : ℝ) (hn : 0 < n) (hne : 2 * (n - 1) ^ 2 ≠ 0) :
    n * (2 * n - 1) / (2 * (n - 1) ^ 2) = 1 + (3 * n - 2) / (2 * (n - 1) ^ 2) := by
  grind

/-- At the given line potentials, the powers dissipated in the three groups of unselected cells add up to (n − 1)²/(2n − 1) in units of V²/R. This number is also the sneak conductance in units of 1/R. -/
theorem power_in_unselected_cells_eq_sneak_conductance (n : ℝ) (hn : 0 < n) (hne : 2 * n - 1 ≠ 0) :
    (n - 1) * (1 - n / (2 * n - 1)) ^ 2 + (n - 1) ^ 2 * (1 / (2 * n - 1)) ^ 2 + (n - 1) * ((n - 1) / (2 * n - 1)) ^ 2 = (n - 1) ^ 2 / (2 * n - 1) := by
  grind

end SneakPathResistanceOfACrosspoint
